import Mathlib

/-!
# Composition dependence of the Kelvin length for water and hydrogen bromide in a pit

Water and hydrogen bromide condense from an ideal gas in an inert cylindrical pit of radius r, wetting the wall with a hemispherical meniscus. Weighting their Kelvin equations by mole fraction and adding gives a mean logarithmic pressure ratio, pit to flat liquid, of −λ/r. Here λ = 2γvm/(RT) is the Kelvin length, γ the surface tension, vm the liquid's molar volume, R the gas constant and T the temperature.

In the theorems, v1 and v2 are the partial molar volumes of water and acid, z is the acid mole fraction and y is the water mole fraction. Thus vm = (1 − z)·v1 + z·v2 = y·v1 + (1 − y)·v2. With γ, T, v1 and v2 constant as composition varies, vm/v1 and vm/v2 equal λ divided by its value for pure water and pure acid, respectively.
-/

open Real

namespace CompositionDependenceOfTheKelvinLength

/-- For positive v1, v2 and z, the mixture's molar volume divided by that of water has derivative v2/v1 − 1 with respect to the acid mole fraction z. -/
theorem molar_volume_relative_to_water_slope_in_acid_fraction (v1 v2 z : ℝ) (hv1 : 0 < v1) (hv2 : 0 < v2) (hz : 0 < z) :
    deriv (fun z ↦ ((1 - z) * v1 + z * v2) / v1) z = v2 / v1 - 1 := by
  have hder : HasDerivAt (fun z ↦ ((1 - z) * v1 + z * v2) / v1) _ z :=
    ((((hasDerivAt_id' _).const_sub 1).mul_const v1).fun_add ((hasDerivAt_id' _).mul_const v2)).div_const v1
  rw [hder.deriv]
  field_simp
  ring

/-- For positive v1, v2 and y, the mixture's molar volume divided by that of the acid has derivative −(1 − v1/v2) with respect to the water mole fraction y. -/
theorem molar_volume_relative_to_acid_slope_in_water_fraction (v1 v2 y : ℝ) (hv1 : 0 < v1) (hv2 : 0 < v2) (hy : 0 < y) :
    deriv (fun y ↦ (y * v1 + (1 - y) * v2) / v2) y = -(1 - v1 / v2) := by
  have hder : HasDerivAt (fun y ↦ (y * v1 + (1 - y) * v2) / v2) _ y :=
    (((hasDerivAt_id' _).mul_const v1).fun_add (((hasDerivAt_id' _).const_sub 1).mul_const v2)).div_const v2
  rw [hder.deriv]
  field_simp
  ring

end CompositionDependenceOfTheKelvinLength
